import Mathlib

/-!
# Sensitivity of a heterojunction band step to density ratio and energy difference

Hot electrons in a channel cross a conduction-band step into a barrier layer and return. Both electron gases are classical and nondegenerate, with the same isotropic effective mass and Maxwell distributions of zero mean velocity for electrons heading to the interface. Crossing conserves total energy and parallel momentum; every electron with enough normal energy crosses, and there is no net particle current.

Here t = kT_c and b = kT_b are the thermal energies in the channel and the barrier layer, with k the Boltzmann constant. The ratio y = n_b/n_c is the barrier density over the channel density at the interface, each for the full Maxwell distribution. The variable g is the mean total energy of electrons crossing into the barrier layer minus that of electrons crossing back. The step height is D = t(½ ln(t/b) − ln y), with b = t − g/2.
-/

open Real

namespace SensitivityOfAHeterojunctionBandStep

/-- At fixed channel and barrier temperatures, the derivative of the band step with respect to the density ratio y is −t/y. -/
theorem deriv_band_step_wrt_density_ratio (b t y : ℝ) (hb : 0 < b) (ht : 0 < t) (hy : 0 < y) :
    deriv (fun y ↦ t * (log (t / b) / 2 - log y)) y = (-t) / y := by
  have hder : HasDerivAt (fun y ↦ t * (log (t / b) / 2 - log y)) _ y :=
    (((hasDerivAt_id' _).log (by positivity)).const_sub (log (t / b) / 2)).const_mul t
  rw [hder.deriv]
  ring

/-- At fixed channel temperature and density ratio, the derivative of the band step with respect to the energy difference g, taken at g = 2(t − b), is t/(4b). -/
theorem deriv_band_step_wrt_energy_difference (b t y : ℝ) (hb : 0 < b) (ht : 0 < t) (hy : 0 < y) (hne : t - 2 * (t - b) / 2 ≠ 0) :
    deriv (fun g ↦ t * (log (t / (t - g / 2)) / 2 - log y)) (2 * (t - b)) = t / (4 * b) := by
  have hder : HasDerivAt (fun g ↦ t * (log (t / (t - g / 2)) / 2 - log y)) _ (2 * (t - b)) :=
    (((((hasDerivAt_const _ t).fun_div (((hasDerivAt_id' _).div_const 2).const_sub t) (by positivity)).log (by positivity)).div_const 2).sub_const (log y)).const_mul t
  rw [hder.deriv]
  grind

end SensitivityOfAHeterojunctionBandStep
